import Mathlib

/-!
# Photon subtraction and addition on thermal light: generating functions and Wigner functions after loss

One bosonic mode is in a thermal state ρ of mean photon number n > 0. Its photon-number generating function, with variable z, is Gt = 1/(1 + n(1 − z)). Photon subtraction, aρa†/n, turns a generating function G into G′/n; photon addition, a†ρa/(1 + n), turns it into (zG + z²G′)/(1 + n). Primes mean d/dz, and Gtp is the photon-added thermal generating function.

Loss with efficiency et follows the operation. With α the phase-space amplitude, u = |α|² and ss = 1 + 2·et·n. The thermal Wigner function after loss is Wt = 2/(π·ss)·exp(−2u/ss). Wm and Wp are the closed forms for the subtracted and added states after loss. It is taken as given that these states equal ρ + n·∂ρ/∂n and ρ + (1 + n)·∂ρ/∂n, and that by linearity their Wigner functions obey the same relations.
-/

open Real

namespace PhotonSubtractionAndAdditionOnThermal

/-- For z > 0 with 1 + n(1 − z) ≠ 0, the generating function of photon-subtracted thermal light, (dGt/dz)/n, equals Gt². -/
theorem subtracted_thermal_generating_function_eq_square (z n Gt : ℝ) (hz : 0 < z) (hn : 0 < n) (hne : 1 + n * (1 - z) ≠ 0)
    (eGt : Gt = 1 / (1 + n * (1 - z))) :
    deriv (fun z ↦ 1 / (1 + n * (1 - z))) z / n = Gt ^ 2 := by
  subst eGt
  have hder : HasDerivAt (fun z ↦ 1 / (1 + n * (1 - z))) _ z :=
    (hasDerivAt_const _ 1).fun_div ((((hasDerivAt_id' _).const_sub 1).const_mul n).const_add 1) hne
  rw [hder.deriv]
  field_simp
  ring

/-- For z > 0 with 1 + n(1 − z) ≠ 0, the generating function of photon-added thermal light, Gtp = (z·Gt + z²·dGt/dz)/(1 + n), equals z·Gt². -/
theorem added_thermal_generating_function_eq_z_mul_square (z n Gt Gtp : ℝ) (hz : 0 < z) (hn : 0 < n) (hne : 1 + n * (1 - z) ≠ 0)
    (eGt : Gt = 1 / (1 + n * (1 - z)))
    (eGtp : Gtp = (z * Gt + z ^ 2 * deriv (fun z ↦ 1 / (1 + n * (1 - z))) z) / (1 + n)) :
    Gtp = z * Gt ^ 2 := by
  subst eGtp eGt
  have hder : HasDerivAt (fun z ↦ 1 / (1 + n * (1 - z))) _ z :=
    (hasDerivAt_const _ 1).fun_div ((((hasDerivAt_id' _).const_sub 1).const_mul n).const_add 1) hne
  rw [hder.deriv]
  field_simp
  ring

/-- For positive et, n and u, the combination Wt + n·∂Wt/∂n, with the derivative taken at fixed et and u, equals the photon-subtracted form Wm = 2/(π·ss³)·(ss + 4·et·n·u)·exp(−2u/ss). -/
theorem subtracted_thermal_wigner_from_derivative_in_mean (et n u ss Wm Wt : ℝ) (het : 0 < et) (hn : 0 < n) (hu : 0 < u)
    (ess : ss = 1 + 2 * et * n)
    (eWm : Wm = 2 / (π * ss ^ 3) * (ss + 4 * et * n * u) * exp ((-2) * u / ss))
    (eWt : Wt = 2 / (π * ss) * exp ((-2) * u / ss)) :
    Wt + n * deriv (fun n ↦ 2 / (π * (1 + 2 * et * n)) * exp ((-2) * u / (1 + 2 * et * n))) n = Wm := by
  subst eWt eWm ess
  have hder : HasDerivAt (fun n ↦ 2 / (π * (1 + 2 * et * n)) * exp ((-2) * u / (1 + 2 * et * n))) _ n :=
    ((hasDerivAt_const _ 2).fun_div ((((hasDerivAt_id' _).const_mul (2 * et)).const_add 1).const_mul π) (by positivity)).fun_mul ((hasDerivAt_const _ ((-2) * u)).fun_div (((hasDerivAt_id' _).const_mul (2 * et)).const_add 1) (by positivity)).exp
  rw [hder.deriv]
  field_simp
  ring

/-- For positive et, n and u, the combination Wt + (1 + n)·∂Wt/∂n, with the derivative taken at fixed et and u, equals the photon-added form Wp = 2/(π·ss³)·((1 − 2·et)·ss + 4·et·(1 + n)·u)·exp(−2u/ss). -/
theorem added_thermal_wigner_from_derivative_in_mean (et n u ss Wp Wt : ℝ) (het : 0 < et) (hn : 0 < n) (hu : 0 < u)
    (ess : ss = 1 + 2 * et * n)
    (eWp : Wp = 2 / (π * ss ^ 3) * ((1 - 2 * et) * ss + 4 * et * (1 + n) * u) * exp ((-2) * u / ss))
    (eWt : Wt = 2 / (π * ss) * exp ((-2) * u / ss)) :
    Wt + (1 + n) * deriv (fun n ↦ 2 / (π * (1 + 2 * et * n)) * exp ((-2) * u / (1 + 2 * et * n))) n = Wp := by
  subst eWt eWp ess
  have hder : HasDerivAt (fun n ↦ 2 / (π * (1 + 2 * et * n)) * exp ((-2) * u / (1 + 2 * et * n))) _ n :=
    ((hasDerivAt_const _ 2).fun_div ((((hasDerivAt_id' _).const_mul (2 * et)).const_add 1).const_mul π) (by positivity)).fun_mul ((hasDerivAt_const _ ((-2) * u)).fun_div (((hasDerivAt_id' _).const_mul (2 * et)).const_add 1) (by positivity)).exp
  rw [hder.deriv]
  field_simp
  ring

/-- At efficiency 1/2 and for positive n and u, the closed form of the photon-added thermal Wigner function reduces to 4u·exp(−2u/(1 + n))/(π(1 + n)²). -/
theorem added_thermal_wigner_at_half_efficiency (n u : ℝ) (hn : 0 < n) (hu : 0 < u) :
    2 / (π * (1 + 2 * (1 / 2) * n) ^ 3) * ((1 - 2 * (1 / 2)) * (1 + 2 * (1 / 2) * n) + 4 * (1 / 2) * (1 + n) * u) * exp ((-2) * u / (1 + 2 * (1 / 2) * n)) = 2 * (2 * u) * exp ((-2) * u / (1 + n)) / (π * (1 + n) ^ 2) := by
  field_simp
  ring

end PhotonSubtractionAndAdditionOnThermal
